import Mathlib

/-!
# Temperature slope of the forward voltage of a pn diode at fixed current

An ideal forward-biased pn diode (Boltzmann statistics, minority-carrier diffusion, no recombination between the contacts) at temperature T carries the current J = Js(exp(u)−1). Here u = qV/(kT), V is the voltage, q the elementary charge and k Boltzmann's constant. In the neutral p region, of width w, x is the distance from the depletion edge.

The band gap is linear in T, with intercept E0 at T=0, and the mobilities vary as T^(−ν). The saturation current is then Js ∝ T^g·exp(−E0/(kT)) with g = 4−ν, and b = (T/Js)·dJs/dT = E0/(kT)+g.

The slope s = ∂V/∂T at fixed current obeys −(q/k)s = b(1−exp(−u))−u. At strong forward bias, J ≫ b²Js/g, the voltage is approximated by V(T) = E0/q − (T/Tr)(E0/q−Va) − (gkT/q)ln(T/Tr), where Va is the voltage at the reference temperature Tr. The theorems are algebra and calculus steps on these expressions.
-/

open Real

namespace TemperatureSlopeOfTheForwardVoltage

/-- The electron density in the neutral p region, in units of its equilibrium value, has the linear profile 1 + (exp(u) − 1)(1 − x/w). Minus its derivative with respect to x is (exp(u) − 1)/w, independent of x. -/
theorem negative_gradient_of_linear_electron_profile (x w u : ℝ) (hx : 0 < x) (hw : 0 < w) (hu : 0 < u) :
    -deriv (fun x ↦ 1 + (exp u - 1) * (1 - x / w)) x = (exp u - 1) / w := by
  have hder : HasDerivAt (fun x ↦ 1 + (exp u - 1) * (1 - x / w)) _ x :=
    ((((hasDerivAt_id' _).div_const w).const_sub 1).const_mul (exp u - 1)).const_add 1
  rw [hder.deriv]
  ring

/-- With 1 + u in place of b, the expression b(1 − exp(−u)) − u for −(q/k)s equals 1 − (1 + u)exp(−u). -/
theorem slope_expression_with_b_replaced_by_one_plus_u (u : ℝ) (hu : 0 < u) :
    (1 + u) * (1 - exp (-u)) - u = 1 - (1 + u) * exp (-u) := by
  ring

/-- Written in terms of the current, −(q/k)s is bJ/(J + Js) − ln(1 + J/Js). At fixed b and Js, J times its derivative with respect to J equals −(1 − bJs/(J + Js))(1 − Js/(J + Js)). -/
theorem derivative_of_scaled_slope_with_respect_to_log_current (J Js b : ℝ) (hJ : 0 < J) (hJs : 0 < Js) (hb : 0 < b) :
    J * deriv (fun J ↦ b * J / (J + Js) - log (1 + J / Js)) J = (-(1 - b * Js / (J + Js))) * (1 - Js / (J + Js)) := by
  have hder : HasDerivAt (fun J ↦ b * J / (J + Js) - log (1 + J / Js)) _ J :=
    (((hasDerivAt_id' _).const_mul b).fun_div ((hasDerivAt_id' _).add_const Js) (by positivity)).fun_sub ((((hasDerivAt_id' _).div_const Js).const_add 1).log (by positivity))
  rw [hder.deriv]
  field_simp
  ring

/-- The logarithmic derivative b = E0/(kT) + g of the saturation current changes with temperature as db/dT = −(b − g)/T. -/
theorem temperature_derivative_of_saturation_current_log_slope (k T E0 g : ℝ) (hk : 0 < k) (hT : 0 < T) (hE0 : 0 < E0) (hg : 0 < g) :
    deriv (fun T ↦ E0 / (k * T) + g) T = (-(E0 / (k * T) + g - g)) / T := by
  have hder : HasDerivAt (fun T ↦ E0 / (k * T) + g) _ T :=
    ((hasDerivAt_const _ E0).fun_div ((hasDerivAt_id' _).const_mul k) (by positivity)).add_const g
  rw [hder.deriv]
  field_simp
  ring

/-- The strong-forward voltage V(T) has the temperature derivative s₀ − (gk/q)ln(T/Tr), where s₀ = −(E0/q − Va + gkTr/q)/Tr is the slope at Tr. -/
theorem temperature_slope_of_strong_forward_voltage (k q T Tr E0 g Va : ℝ) (hk : 0 < k) (hq : 0 < q) (hT : 0 < T) (hTr : 0 < Tr)
    (hE0 : 0 < E0) (hg : 0 < g) (hVa : 0 < Va) :
    deriv (fun T ↦ E0 / q - T / Tr * (E0 / q - Va) - g * k * T / q * log (T / Tr)) T = (-(E0 / q - Va + g * k * Tr / q)) / Tr - g * k / q * log (T / Tr) := by
  have hder : HasDerivAt (fun T ↦ E0 / q - T / Tr * (E0 / q - Va) - g * k * T / q * log (T / Tr)) _ T :=
    ((((hasDerivAt_id' _).div_const Tr).mul_const (E0 / q - Va)).const_sub (E0 / q)).fun_sub ((((hasDerivAt_id' _).const_mul (g * k)).div_const q).fun_mul (((hasDerivAt_id' _).div_const Tr).log (by positivity)))
  rw [hder.deriv]
  field_simp
  ring

/-- The strong-forward voltage V(T) minus its tangent at Tr, Va + s₀(T − Tr) with s₀ = −(E0/q − Va + gkTr/q)/Tr, equals −(gk/q)(T·ln(T/Tr) − (T − Tr)). This difference contains neither E0 nor Va. -/
theorem deviation_of_strong_forward_voltage_from_tangent (k q T Tr E0 g Va : ℝ) (hk : 0 < k) (hq : 0 < q) (hT : 0 < T) (hTr : 0 < Tr)
    (hE0 : 0 < E0) (hg : 0 < g) (hVa : 0 < Va) :
    E0 / q - T / Tr * (E0 / q - Va) - g * k * T / q * log (T / Tr) - (Va - (E0 / q - Va + g * k * Tr / q) / Tr * (T - Tr)) = (-g) * k / q * (T * log (T / Tr) - (T - Tr)) := by
  field_simp
  ring

end TemperatureSlopeOfTheForwardVoltage
